import Mathlib

/-!
# The ion cloud of a charged colloidal sphere in linear screening

Hard spheres of radius a and uniform surface charge −Zs·e are screened by monovalent point ions (linearised mean field, uniform permittivity, energies in k_BT, charges in e). lam is the Bjerrum length, ss the total ion density in the free volume, kap = √(4π·lam·ss), r the distance from a sphere's centre, and th = exp(kap·a)/(1+kap·a). A Lagrange multiplier, w0 = AA·Zs·lam/a inside the core and zero outside, with AA = 1/(1+kap·a), keeps each sphere's induced cloud out of its own core.

At wave number k, the Fourier transforms are Gk (Coulomb kernel), fsh (unit shell), wk (multiplier), qk (cloud) and Wk (effective interaction); gk = (1−AA)·fsh+AA·cos(k·a). Yin and Yout are the inverse transform Y of fsh/(k²+kap²) for r<a and r>a. The cloud's charge density is Zs·kap²·[(1−AA)·Y+AA·∂(aY)/∂a], called q1 outside the core.
-/

open Real

namespace TheIonCloudOfACharged

/-- For k > 0, the multiplier wk and the Coulomb potential −Zs·Gk·fsh of the charged surface add up to −Zs·Gk·gk, where gk = [cos(k·a) + (kap/k)·sin(k·a)]/(1 + kap·a). -/
theorem multiplier_plus_shell_potential_in_fourier_space (a kap lam Zs k Gk fsh gk AA w0 wk : ℝ) (ha : 0 < a) (hkap : 0 < kap) (hlam : 0 < lam)
    (hZs : 0 < Zs) (hk : 0 < k) (eGk : Gk = 4 * π * lam / k ^ 2)
    (efsh : fsh = sin (k * a) / (k * a))
    (egk : gk = (cos (k * a) + kap * sin (k * a) / k) / (1 + kap * a))
    (eAA : AA = 1 / (1 + kap * a)) (ew0 : w0 = AA * Zs * lam / a)
    (ewk : wk = 4 * π * w0 * (sin (k * a) - k * a * cos (k * a)) / k ^ 3) :
    wk - Zs * Gk * fsh = (-Zs) * Gk * gk := by
  subst ewk ew0 eAA egk efsh eGk
  field_simp
  ring

/-- For k > 0, the cloud qk = Zs·kap²·gk/(k² + kap²) satisfies qk·(1/ss + Gk) = Zs·Gk·fsh − wk, the stationarity equation of that mode of the quadratic free energy. -/
theorem cloud_satisfies_mode_stationarity_equation (a kap lam Zs k Gk fsh gk qk ss AA w0 wk : ℝ) (ha : 0 < a) (hkap : 0 < kap)
    (hlam : 0 < lam) (hZs : 0 < Zs) (hk : 0 < k) (eGk : Gk = 4 * π * lam / k ^ 2)
    (efsh : fsh = sin (k * a) / (k * a))
    (egk : gk = (cos (k * a) + kap * sin (k * a) / k) / (1 + kap * a))
    (eqk : qk = Zs * kap ^ 2 * gk / (k ^ 2 + kap ^ 2)) (ess : ss = kap ^ 2 / (4 * π * lam))
    (eAA : AA = 1 / (1 + kap * a)) (ew0 : w0 = AA * Zs * lam / a)
    (ewk : wk = 4 * π * w0 * (sin (k * a) - k * a * cos (k * a)) / k ^ 3) :
    qk * (1 / ss + Gk) = Zs * Gk * fsh - wk := by
  subst ewk ew0 eAA ess eqk egk efsh eGk
  field_simp
  ring

/-- For k > 0 and the cloud qk, the ideal-gas term qk²/ss, the Coulomb term Gk·(qk − Zs·fsh)² and the multiplier term 2·wk·qk, here with ss, Gk, fsh and wk written out, add up to Wk = Zs²·Gk·[fsh² − kap²·gk²/(k² + kap²)]. -/
theorem mode_terms_at_cloud_sum_to_effective_interaction (a kap lam Zs k Gk fsh gk Wk qk : ℝ) (ha : 0 < a) (hkap : 0 < kap) (hlam : 0 < lam)
    (hZs : 0 < Zs) (hk : 0 < k) (eGk : Gk = 4 * π * lam / k ^ 2)
    (efsh : fsh = sin (k * a) / (k * a))
    (egk : gk = (cos (k * a) + kap * sin (k * a) / k) / (1 + kap * a))
    (eWk : Wk = Zs ^ 2 * Gk * (fsh ^ 2 - kap ^ 2 * gk ^ 2 / (k ^ 2 + kap ^ 2)))
    (eqk : qk = Zs * kap ^ 2 * gk / (k ^ 2 + kap ^ 2)) :
    qk ^ 2 / (kap ^ 2 / (4 * π * lam)) + 4 * π * lam / k ^ 2 * (qk - Zs * (sin (k * a) / (k * a))) ^ 2 + 2 * (4 * π * (1 / (1 + kap * a) * Zs * lam / a) * (sin (k * a) - k * a * cos (k * a)) / k ^ 3) * qk = Wk := by
  subst eqk eWk egk efsh eGk
  field_simp
  ring

/-- With AA = 1/(1 + kap·a), the two terms (1 − AA)·Yin and AA·∂(a·Yin)/∂a in the expression for the cloud inside its own core cancel. The derivative is taken at fixed r and kap. -/
theorem cloud_expression_vanishes_inside_core (r a kap AA Yin : ℝ) (hr : 0 < r) (ha : 0 < a) (hkap : 0 < kap)
    (eAA : AA = 1 / (1 + kap * a))
    (eYin : Yin = exp ((-kap) * a) * sinh (kap * r) / (4 * π * kap * a * r)) :
    (1 - AA) * Yin = (-AA) * deriv (fun a ↦ a * (exp ((-kap) * a) * sinh (kap * r) / (4 * π * kap * a * r))) a := by
  subst eYin eAA
  have hder : HasDerivAt (fun a ↦ a * (exp ((-kap) * a) * sinh (kap * r) / (4 * π * kap * a * r))) _ a :=
    (hasDerivAt_id' _).fun_mul ((((hasDerivAt_id' _).const_mul (-kap)).exp.mul_const (sinh (kap * r))).fun_div (((hasDerivAt_id' _).const_mul (4 * π * kap)).mul_const r) (by positivity))
  rw [hder.deriv]
  field_simp
  ring

/-- With AA = 1/(1 + kap·a), the expression Zs·kap²·[(1 − AA)·Yout + AA·∂(a·Yout)/∂a] for the cloud outside the core equals the screened Coulomb form q1 = Zs·kap²·th·exp(−kap·r)/(4πr). The derivative is taken at fixed r and kap. -/
theorem cloud_expression_outside_core_is_screened_coulomb (r a kap Zs AA Yout th q1 : ℝ) (hr : 0 < r) (ha : 0 < a) (hkap : 0 < kap) (hZs : 0 < Zs)
    (eAA : AA = 1 / (1 + kap * a))
    (eYout : Yout = exp ((-kap) * r) * sinh (kap * a) / (4 * π * kap * a * r))
    (eth : th = exp (kap * a) / (1 + kap * a))
    (eq1 : q1 = Zs * kap ^ 2 * th * exp ((-kap) * r) / (4 * π * r)) :
    Zs * kap ^ 2 * ((1 - AA) * Yout + AA * deriv (fun a ↦ a * (exp ((-kap) * r) * sinh (kap * a) / (4 * π * kap * a * r))) a) = q1 := by
  subst eq1 eth eYout eAA
  have hder : HasDerivAt (fun a ↦ a * (exp ((-kap) * r) * sinh (kap * a) / (4 * π * kap * a * r))) _ a :=
    (hasDerivAt_id' _).fun_mul ((((hasDerivAt_id' _).const_mul kap).sinh.const_mul (exp ((-kap) * r))).fun_div (((hasDerivAt_id' _).const_mul (4 * π * kap)).mul_const r) (by positivity))
  rw [hder.deriv]
  simp only [Real.sinh_eq, Real.cosh_eq, Real.tanh_eq_sinh_div_cosh]
  field_simp
  ring

end TheIonCloudOfACharged
